import Mathlib

/-!
# Trace-correcting purification of the density matrix: identities for the gap and the idempotency defect

Trace-correcting purification approximates the zero-temperature density matrix of a gapped Hamiltonian with N occupied orbitals. The Hamiltonian is mapped linearly to a matrix X with eigenvalues in (0,1), the occupied ones being largest. Each step applies p₋(x) = x² if tr X > N, and p₊(x) = 2x−x² otherwise. The alternating pairs are g(x) = p₊(p₋(x)) = 2x²−x⁴ and ḡ(x) = p₋(p₊(x)) = (2x−x²)².

In the theorems, x is an eigenvalue of X, except in the last, where the eigenvalue is 1−x. The idempotency defect is w(x) = x−x², and Q(x) = (2−x²)(1+x)². The edge error hh is one minus the eigenvalue of X for the highest occupied level; ll is its eigenvalue for the lowest empty level. These two eigenvalues are separated by the gap ξ = 1−hh−ll. The variables x, hh and ll are assumed positive.
-/

open Real

namespace TraceCorrectingPurificationOfTheDensity

/-- The odds ratio (1−hh)(1−ll)/(hh·ll) of the highest occupied and lowest empty levels equals 1 + ξ/(hh·ll). -/
theorem odds_ratio_in_terms_of_gap (hh ll : ℝ) (hhh : 0 < hh) (hll : 0 < ll) :
    (1 - hh) * (1 - ll) / (hh * ll) = 1 + (1 - hh - ll) / (hh * ll) := by
  field_simp
  ring

/-- The two branches are mirror images of each other: p₊(x) = 1 − p₋(1−x). -/
theorem branches_are_mirror_images (x : ℝ) (hx : 0 < x) :
    2 * x - x ^ 2 = 1 - (1 - x) ^ 2 := by
  ring

/-- A step with p₋, which turns the edge errors into hh(2−hh) and ll², multiplies the gap ξ by 1 − (hh−ll). -/
theorem gap_after_minus_step (hh ll : ℝ) (hhh : 0 < hh) (hll : 0 < ll) :
    1 - hh * (2 - hh) - ll ^ 2 = (1 - hh - ll) * (1 - (hh - ll)) := by
  ring

/-- A step with p₊, which turns the edge errors into hh² and ll(2−ll), multiplies the gap ξ by 1 + (hh−ll). -/
theorem gap_after_plus_step (hh ll : ℝ) (hhh : 0 < hh) (hll : 0 < ll) :
    1 - hh ^ 2 - ll * (2 - ll) = (1 - hh - ll) * (1 + (hh - ll)) := by
  ring

/-- The two alternating pairs are mirror images of each other: ḡ(x) = 1 − g(1−x). -/
theorem alternating_pairs_are_mirror_images (x : ℝ) (hx : 0 < x) :
    (2 * x - x ^ 2) ^ 2 = 1 - (2 * (1 - x) ^ 2 - (1 - x) ^ 4) := by
  ring

/-- The shift g(x) − x of an eigenvalue under p₋ followed by p₊ factors as x(1−x)(x²+x−1). -/
theorem alternating_pair_shift_factorization (x : ℝ) (hx : 0 < x) :
    2 * x ^ 2 - x ^ 4 - x = x * (1 - x) * (x ^ 2 + x - 1) := by
  ring

/-- The shift of an eigenvalue x under the McWeeny polynomial 3x²−2x³ factors as x(1−x)(2x−1). -/
theorem mcweeny_shift_factorization (x : ℝ) (hx : 0 < x) :
    3 * x ^ 2 - 2 * x ^ 3 - x = x * (1 - x) * (2 * x - 1) := by
  ring

/-- After p₋ followed by p₊, the defect of an eigenvalue is Q(x) times the square of its earlier defect: w(g(x)) = Q(x)·w(x)². -/
theorem defect_after_minus_then_plus (x : ℝ) (hx : 0 < x) :
    2 * x ^ 2 - x ^ 4 - (2 * x ^ 2 - x ^ 4) ^ 2 = (2 - x ^ 2) * (1 + x) ^ 2 * (x - x ^ 2) ^ 2 := by
  ring

/-- After p₊ followed by p₋, the defect of an eigenvalue is Q(1−x) times the square of its earlier defect: w(ḡ(x)) = Q(1−x)·w(x)². -/
theorem defect_after_plus_then_minus (x : ℝ) (hx : 0 < x) :
    (2 * x - x ^ 2) ^ 2 - (2 * x - x ^ 2) ^ 4 = (2 - (1 - x) ^ 2) * (2 - x) ^ 2 * (x - x ^ 2) ^ 2 := by
  ring

/-- For an eigenvalue with nonzero defect, two successive steps with p₋ change the defect by the factor w(x⁴)/w(x) = x³(1+x+x²+x³). -/
theorem defect_ratio_after_two_minus_steps (x : ℝ) (hx : 0 < x) (hne : x - x ^ 2 ≠ 0) :
    (x ^ 4 - x ^ 8) / (x - x ^ 2) = x ^ 3 * (1 + x + x ^ 2 + x ^ 3) := by
  grind

/-- For an eigenvalue at a distance x below 1, the prefactor Q(1−x) equals 4 + 4x − x²[(3−x)² + 2]. -/
theorem defect_prefactor_expansion_about_one (x : ℝ) (hx : 0 < x) :
    (2 - (1 - x) ^ 2) * (2 - x) ^ 2 = 4 + 4 * x - x ^ 2 * ((3 - x) ^ 2 + 2) := by
  ring

end TraceCorrectingPurificationOfTheDensity
